import Mathlib

/-!
# Escape and energy loss of fast electrons in a level model of a hollow cathode

In a hollow-cathode discharge, emitted electrons enter a field-free plasma with energy vv, the cathode fall (energies in volts). Assumed uniform and isotropic, they escape with probability 1/ell per unit path, where ell = 4·(cavity volume)/(opening area). They lose a constant mean energy ss per unit path to the gas. This loss is modelled by nu equal steps, each occurring with probability k = nu·ss/vv per unit path; the one-level model has nu = 1. The energy an electron must leave in the gas to release one successor is v0 = W/(bγ), with W the energy cost per ion, b the fraction of ions returning to the cathode and γ the electron yield per ion. The multiplication is the mean energy left in the gas divided by v0, and sustainment means it equals 1. The dimensionless variables are x = vv/(ell·ss) and u = v0/(ell·ss).
-/

open Real

namespace EscapeAndEnergyLossOfFast

/-- In the one-level model, the mean path of a fast electron, the reciprocal of the sum of the step rate ss/vv and the escape rate 1/ell, equals ell·vv/(vv + ell·ss). -/
theorem one_level_mean_path (ell vv ss : ℝ) (hell : 0 < ell) (hvv : 0 < vv) (hss : 0 < ss) :
    1 / (ss / vv + 1 / ell) = ell * vv / (vv + ell * ss) := by
  field_simp
  ring

/-- With vv = v0/(1 − u) and ell·ss = v0/u, the one-level multiplication vv·ell·ss/(v0·(vv + ell·ss)) equals 1, provided the denominators are nonzero. -/
theorem one_level_multiplication_eq_one_at_sustaining_voltage (v0 u : ℝ) (hv0 : 0 < v0) (hu : 0 < u) (hne : v0 * (v0 / (1 - u) + v0 / u) ≠ 0)
    (hne1 : 1 - u ≠ 0) :
    v0 / (1 - u) * (v0 / u) / (v0 * (v0 / (1 - u) + v0 / u)) = 1 := by
  field_simp
  ring

/-- With nu levels and step rate k = nu/(x·ell), the probability k/(k + 1/ell) of taking the next step before escaping equals 1/(1 + x/nu). -/
theorem ladder_probability_of_step_before_escape (x ell nu : ℝ) (hx : 0 < x) (hell : 0 < ell) (hnu : 0 < nu) :
    nu / (x * ell) / (nu / (x * ell) + 1 / ell) = 1 / (1 + x / nu) := by
  field_simp

end EscapeAndEnergyLossOfFast
